import Mathlib

/-!
# Elliptical voids and the effective permittivity between two conducting lines

Two ideal conductors with facing sidewalls of height hh, a distance ss apart, enclose a dielectric of relative permittivity k; no flux crosses the top or bottom. The dielectric holds dilute, uncharged, empty elliptical cylinders with area fraction f, semi-axis a along the applied field, semi-axis b across it, and aspect ratio r = b/a. The map ζ = w + mm/w, with mm = (a²−b²)/4, sends the circle of radius Rr = (a+b)/2 to the void wall; th is the polar angle of w. The gain g = k(a+b)/(ka+b), written gr in terms of r, is a void's internal field divided by the far field. Per unit far field, a void adds the outside potential −lam·cos(th)/|w|, where lam = ab(k−1)g/(2k). The effective permittivity is k − f(k−1)·(mean void field/applied field).
-/

open Real

namespace EllipticalVoidsAndTheEffectivePermittivity

/-- The semi-axis Rr + mm/Rr of the mapped circle equals a, the void's semi-axis along the field. -/
theorem mapped_semi_axis_along_field (a b Rr mm : ℝ) (ha : 0 < a) (hb : 0 < b) (eRr : Rr = (a + b) / 2)
    (emm : mm = (a ^ 2 - b ^ 2) / 4) :
    Rr + mm / Rr = a := by
  subst emm eRr
  field_simp
  ring

/-- The semi-axis Rr − mm/Rr of the mapped circle equals b, the void's semi-axis across the field. -/
theorem mapped_semi_axis_across_field (a b Rr mm : ℝ) (ha : 0 < a) (hb : 0 < b) (eRr : Rr = (a + b) / 2)
    (emm : mm = (a ^ 2 - b ^ 2) / 4) :
    Rr - mm / Rr = b := by
  subst emm eRr
  field_simp
  ring

/-- At the wall point with coordinate x = (Rr + mm/Rr)·cos(th) along the field, for th > 0, the outer potential −x − lam·cos(th)/Rr equals the inner potential −g·x, both per unit far field. -/
theorem potential_continuous_at_void_wall (a b k th Rr : ℝ) (ha : 0 < a) (hb : 0 < b) (hk : 0 < k) (hth : 0 < th)
    (eRr : Rr = (a + b) / 2) :
    (-((Rr + (a ^ 2 - b ^ 2) / 4 / Rr) * cos th)) - a * b * (k - 1) * (k * (a + b) / (k * a + b)) / (2 * k) * cos th / Rr = (-(k * (a + b) / (k * a + b))) * ((Rr + (a ^ 2 - b ^ 2) / 4 / Rr) * cos th) := by
  subst eRr
  field_simp
  ring

/-- With b = r·a, the gain k(a+b)/(ka+b) equals k(1+r)/(k+r), which does not contain the void's size. -/
theorem gain_in_terms_of_aspect_ratio (a k r gr : ℝ) (ha : 0 < a) (hk : 0 < k) (hr : 0 < r) (egr : gr = k * (1 + r) / (k + r)) :
    k * (a + r * a) / (k * a + r * a) = gr := by
  subst egr
  field_simp

/-- The gain at aspect ratio r equals 1 + (k−1)r/(r+k). -/
theorem gain_eq_one_plus_shape_term (k r gr : ℝ) (hk : 0 < k) (hr : 0 < r) (egr : gr = k * (1 + r) / (k + r)) :
    gr = 1 + (k - 1) * r / (r + k) := by
  subst egr
  field_simp
  ring

/-- The derivative of the gain with respect to the aspect ratio r is k(k−1)/(k+r)². -/
theorem deriv_gain_wrt_aspect_ratio (k r : ℝ) (hk : 0 < k) (hr : 0 < r) :
    deriv (fun r ↦ k * (1 + r) / (k + r)) r = k * (k - 1) / (k + r) ^ 2 := by
  have hder : HasDerivAt (fun r ↦ k * (1 + r) / (k + r)) _ r :=
    (((hasDerivAt_id' _).const_add 1).const_mul k).fun_div ((hasDerivAt_id' _).const_add k) (by positivity)
  rw [hder.deriv]
  ring

/-- For a circular void, r = 1, the gain is 2k/(k+1). -/
theorem gain_of_circular_void (k : ℝ) (hk : 0 < k) :
    k * (1 + 1) / (k + 1) = 2 * k / (k + 1) := by
  ring

/-- At aspect ratio r = k the gain is (1+k)/2, halfway between 1 and k. -/
theorem gain_halfway_at_aspect_ratio_k (k : ℝ) (hk : 0 < k) :
    k * (1 + k) / (k + k) = (1 + k) / 2 := by
  field_simp
  ring

/-- With the field ratio k/(1+f(k−1)) of an empty full-height layer parallel to the sidewalls, the effective permittivity equals 1/(f + (1−f)/k), the value for two capacitors in series. -/
theorem vertical_layer_gives_series_permittivity (k f : ℝ) (hk : 0 < k) (hf : 0 < f) (hne : 1 + f * (k - 1) ≠ 0)
    (hne1 : f + (1 - f) / k ≠ 0) :
    k - f * (k - 1) * k / (1 + f * (k - 1)) = 1 / (f + (1 - f) / k) := by
  grind

/-- The derivative of the series permittivity k/(1+f(k−1)) with respect to the void fraction f is −k(k−1) at f = 0. -/
theorem deriv_series_permittivity_at_zero_void_fraction (k : ℝ) (hk : 0 < k) (hne : 1 + 0 * (k - 1) ≠ 0) :
    deriv (fun f ↦ k / (1 + f * (k - 1))) 0 = (-k) * (k - 1) := by
  have hder : HasDerivAt (fun f ↦ k / (1 + f * (k - 1))) _ 0 :=
    (hasDerivAt_const _ k).fun_div (((hasDerivAt_id' _).mul_const (k - 1)).const_add 1) (by positivity)
  rw [hder.deriv]
  ring

/-- At fixed b, the factor a(a+b)/(ka+b), through which the first-order permittivity drop depends on a, has derivative (ka² + 2ab + b²)/(ka+b)² with respect to a. -/
theorem deriv_drop_factor_wrt_semi_axis_at_fixed_height (a b k : ℝ) (ha : 0 < a) (hb : 0 < b) (hk : 0 < k) :
    deriv (fun a ↦ a * (a + b) / (k * a + b)) a = (k * a ^ 2 + 2 * a * b + b ^ 2) / (k * a + b) ^ 2 := by
  have hder : HasDerivAt (fun a ↦ a * (a + b) / (k * a + b)) _ a :=
    ((hasDerivAt_id' _).fun_mul ((hasDerivAt_id' _).add_const b)).fun_div (((hasDerivAt_id' _).const_mul k).add_const b) (by positivity)
  rw [hder.deriv]
  ring

/-- The quantity lam·π²/(3·ss²), the dipole-approximation boundary correction for one centred void when hh ≫ ss, equals (π/6)(hh/ss)·f·(k−1)g/k, where f = πab/(ss·hh) is that void's area fraction. -/
theorem deep_gap_correction_in_terms_of_area_fraction (a b k ss hh g lam : ℝ) (ha : 0 < a) (hb : 0 < b) (hk : 0 < k) (hss : 0 < ss)
    (hhh : 0 < hh) (eg : g = k * (a + b) / (k * a + b))
    (elam : lam = a * b * (k - 1) * g / (2 * k)) :
    lam * π ^ 2 / (3 * ss ^ 2) = π / 6 * (hh / ss) * (π * a * b / (ss * hh)) * (k - 1) * g / k := by
  subst elam eg
  field_simp
  ring

end EllipticalVoidsAndTheEffectivePermittivity
